import Mathlib

/-!
# Hole drift in a diamond p⁺pp⁺ layer: the Mott–Gurney field and the position integral

A boron-doped diamond layer of length L lies between two p⁺ contacts. Acceptors are fully ionised and uncompensated, with uniform density N. There are no traps, holes only drift, with constant mobility μ, and the field vanishes at the injecting contact x = 0.

With elementary charge q and permittivity ε, xi = x/L is the scaled position, j the current density in units of q²μN²L/ε, F the field in units of qNL/ε, and n the hole density in units of N. Then j = nF and dF/d(xi) = n − 1. Dropping the acceptor term −1 gives the Mott–Gurney regime, F·dF/d(xi) = j.

With both charges kept, u = F/j = 1/n obeys d(xi)/j = u du/(1 − u). The symbol w is u at xi = 1, physically between 0 and 1; log is the natural logarithm.
-/

open Real

namespace HoleDriftInADiamondP

/-- For positive scaled position xi and positive scaled current density j, the field F = √(2·j·xi) satisfies F·dF/d(xi) = j, the equation for injected charge alone. -/
theorem mott_gurney_field_solves_drift_equation (xi j : ℝ) (hxi : 0 < xi) (hj : 0 < j) :
    √(2 * j * xi) * deriv (fun xi ↦ √(2 * j * xi)) xi = j := by
  have hder : HasDerivAt (fun xi ↦ √(2 * j * xi)) _ xi :=
    ((hasDerivAt_id' _).const_mul (2 * j)).sqrt (by positivity)
  rw [hder.deriv]
  field_simp

/-- For w > 0 and w ≠ 1, the derivative of −log(1 − w) − w with respect to w is w/(1 − w). This is the integrand u/(1 − u) of the position integral with both charges kept, taken at u = w. -/
theorem position_integral_has_derivative_w_div_one_sub_w (w : ℝ) (hw : 0 < w) (hne : 1 - w ≠ 0) :
    deriv (fun w ↦ (-log (1 - w)) - w) w = w / (1 - w) := by
  have hder : HasDerivAt (fun w ↦ (-log (1 - w)) - w) _ w :=
    (((hasDerivAt_id' _).const_sub 1).log hne).fun_neg.fun_sub (hasDerivAt_id' _)
  rw [hder.deriv]
  field_simp
  ring

end HoleDriftInADiamondP
